import Mathlib

/-!
# Exposure latitude against depth of focus in lithography

The printed width at dose E and defocus z is modelled as w = w₀+a·u+b·z², where u = ln(E/E₀) and E₀ prints the target width w₀ at best focus. Here a and b are positive. An exposure passes if |w−w₀| ≤ D, the tolerance. A rectangle in the (u, z) plane fits if all its points pass. Its length in u is the exposure latitude; its full length in z is the depth of focus f. The reduced depth of focus is q = f/(2√(2D/b)), and y stands for √2·q.

The theorems check algebraic steps, taking these results as given: for q ≤ 1, the fitting rectangle of greatest latitude has centre u = −Dq²/a and half-latitude (D/a)(1−q²). The greatest area is proportional to q(1−q²) with the centre dose free, and to q(1−2q²) with it held at E₀.
-/

open Real

namespace ExposureLatitudeAgainstDepthOfFocus

/-- At any defocus z, the logarithmic dose u = −bz²/a + D/a gives a width error au + bz² equal to +D, the upper tolerance limit. -/
theorem width_error_on_upper_parabola (a b D z : ℝ) (ha : 0 < a) (hb : 0 < b) (hD : 0 < D) :
    a * ((-b) * z ^ 2 / a + D / a) + b * z ^ 2 = D := by
  field_simp
  ring

/-- At any defocus z, the logarithmic dose u = −bz²/a − D/a gives a width error au + bz² equal to −D, the lower tolerance limit. -/
theorem width_error_on_lower_parabola (a b D z : ℝ) (ha : 0 < a) (hb : 0 < b) (hD : 0 < D) :
    a * ((-b) * z ^ 2 / a - D / a) + b * z ^ 2 = -D := by
  field_simp
  ring

/-- The expression (s + f/2)², the spread of z² over a focus interval that contains best focus and is centred a distance s from it, equals f² at s = f/2. -/
theorem inner_defocus_spread_branch_at_junction (f : ℝ) (hf : 0 < f) :
    (f / 2 + f / 2) ^ 2 = f ^ 2 := by
  ring

/-- The expression 2sf, the spread of z² over a focus interval that lies to one side of best focus and is centred a distance s from it, equals f² at s = f/2. -/
theorem outer_defocus_spread_branch_at_junction (f : ℝ) (hf : 0 < f) :
    2 * (f / 2) * f = f ^ 2 := by
  ring

/-- The centre −Dq²/a minus the half-latitude (D/a)(1 − q²) puts the lower dose edge at u = −D/a, independent of q. -/
theorem lower_dose_edge_independent_of_depth_of_focus (a D q : ℝ) (ha : 0 < a) (hD : 0 < D) (hq : 0 < q) :
    (-D) * q ^ 2 / a - D / a * (1 - q ^ 2) = (-D) / a := by
  ring

/-- The centre −Dq²/a plus the half-latitude (D/a)(1 − q²) puts the upper dose edge at u = (D/a)(1 − 2q²). -/
theorem upper_dose_edge_position (a D q : ℝ) (ha : 0 < a) (hD : 0 < D) (hq : 0 < q) :
    (-D) * q ^ 2 / a + D / a * (1 - q ^ 2) = D / a * (1 - 2 * q ^ 2) := by
  ring

/-- At q = y/√2, the area factor q(1 − 2q²) for a centre dose held at E₀ equals the area factor y(1 − y²) for a free centre dose, divided by √2. -/
theorem fixed_dose_area_factor_is_rescaled_free_factor (y : ℝ) (hy : 0 < y) :
    y / √2 * (1 - 2 * (y / √2) ^ 2) = y * (1 - y ^ 2) / √2 := by
  field_simp
  rw [Real.sq_sqrt (by positivity)]
  ring

end ExposureLatitudeAgainstDepthOfFocus
